import Mathlib

/-!
# Pairing of Cl on Si(001) dimers

Cl atoms occupy the sites of independent Si(001) dimers in equilibrium at temperature T. Each dimer has two equivalent sites, and two Cl on one dimer have an energy lower by D than two Cl on separate dimers. The statistical weight of one Cl on a given site is z, and g = exp(D/kT) is the pairing factor, with k the Boltzmann constant. An empty, singly or doubly occupied dimer has weight 1, 2z or gz². Xi is the sum of these weights, and p0, p1 and p2 are the corresponding fractions of dimers. The coverage, the fraction of occupied sites, is p2 + p1/2. Half of the Cl atoms are in pairs at the coverage 2/(g + 3).
-/

open Real

namespace PairingOfClOnSiDimers

/-- Four times the product of the empty and doubly occupied fractions, divided by the square of the singly occupied fraction, equals the pairing factor g. -/
theorem pairing_factor_from_dimer_fractions (z g Xi p0 p1 p2 : ℝ) (hz : 0 < z) (hg : 0 < g) (eXi : Xi = 1 + 2 * z + g * z ^ 2)
    (ep0 : p0 = 1 / Xi) (ep1 : p1 = 2 * z / Xi) (ep2 : p2 = g * z ^ 2 / Xi) :
    4 * p0 * p2 / p1 ^ 2 = g := by
  subst ep2 ep1 ep0 eXi
  field_simp
  ring

/-- The coverage equals half of z times the derivative of ln Xi with respect to z, at fixed g. -/
theorem coverage_from_log_derivative_of_weight_sum (z g Xi p1 p2 : ℝ) (hz : 0 < z) (hg : 0 < g) (eXi : Xi = 1 + 2 * z + g * z ^ 2)
    (ep1 : p1 = 2 * z / Xi) (ep2 : p2 = g * z ^ 2 / Xi) :
    z * deriv (fun z ↦ log (1 + 2 * z + g * z ^ 2)) z / 2 = p2 + p1 / 2 := by
  subst ep2 ep1 eXi
  have hder : HasDerivAt (fun z ↦ log (1 + 2 * z + g * z ^ 2)) _ z :=
    ((((hasDerivAt_id' _).const_mul 2).const_add 1).fun_add (((hasDerivAt_id' _).fun_pow 2).const_mul g)).log (by positivity)
  rw [hder.deriv]
  ring

/-- For the coverage 2/(g + 3) at which half of the Cl atoms are in pairs, g times the derivative with respect to g equals −g/(g + 3) times the coverage itself. -/
theorem sensitivity_of_half_pairing_coverage (g : ℝ) (hg : 0 < g) :
    deriv (fun g ↦ 2 / (g + 3)) g * g = (-2) / (g + 3) * g / (g + 3) := by
  have hder : HasDerivAt (fun g ↦ 2 / (g + 3)) _ g :=
    (hasDerivAt_const _ 2).fun_div ((hasDerivAt_id' _).add_const 3) (by positivity)
  rw [hder.deriv]
  field_simp
  ring

end PairingOfClOnSiDimers
